import Mathlib

/-!
# Steady accelerator coverage on an electrode under deactivation by a leveller

An accelerator and a leveller compete for equivalent electrode sites, each vacant or held by one additive. Four steps occur at constant positive rates per site in the starting state: accelerator fills a vacancy (ra), leveller fills a vacancy (rl), leveller replaces accelerator (rr), and leveller is removed, leaving a vacancy (rd). The steady coverages (site fractions) of accelerator, vacancies and leveller are tha, thv and thl. Their formulas are taken as given, with Dn = rd·(ra+rr) + rr·(ra+rl). The antagonism Om is the number of sites without accelerator per site with accelerator. The amplification factor Gf = 1 + (ra+rl)/rd is the antagonism divided by its fast-removal value rr/ra. For first-order supply, x is the concentration of one-site leveller segments next to the surface, and the rate coefficients kl and kr give rl = kl·x and rr = kr·x.
-/

open Real

namespace SteadyAcceleratorCoverageOnAnElectrode

/-- The steady accelerator coverage ra/(ra + rr + rr·(ra + rl)/rd) equals ra·rd/Dn. -/
theorem accelerator_coverage_over_common_denominator (ra rl rr rd Dn tha : ℝ) (hra : 0 < ra) (hrl : 0 < rl) (hrr : 0 < rr) (hrd : 0 < rd)
    (eDn : Dn = rd * (ra + rr) + rr * (ra + rl))
    (etha : tha = ra / (ra + rr + rr * (ra + rl) / rd)) :
    tha = ra * rd / Dn := by
  subst etha eDn
  field_simp

/-- At the steady coverages, the flux of accelerator into vacancies equals the flux of its replacement by leveller. -/
theorem steady_coverages_satisfy_accelerator_balance (ra rl rr rd tha Dn thv : ℝ) (hra : 0 < ra) (hrl : 0 < rl) (hrr : 0 < rr) (hrd : 0 < rd)
    (etha : tha = ra / (ra + rr + rr * (ra + rl) / rd))
    (eDn : Dn = rd * (ra + rr) + rr * (ra + rl)) (ethv : thv = rr * rd / Dn) :
    ra * thv = rr * tha := by
  subst ethv eDn etha
  field_simp

/-- At the steady coverages, the fluxes by which leveller fills vacancies and replaces accelerator add up to the flux of its removal. -/
theorem steady_coverages_satisfy_leveller_balance (ra rl rr rd tha Dn thl thv : ℝ) (hra : 0 < ra) (hrl : 0 < rl) (hrr : 0 < rr)
    (hrd : 0 < rd) (etha : tha = ra / (ra + rr + rr * (ra + rl) / rd))
    (eDn : Dn = rd * (ra + rr) + rr * (ra + rl)) (ethl : thl = rr * (ra + rl) / Dn)
    (ethv : thv = rr * rd / Dn) :
    rl * thv + rr * tha = rd * thl := by
  subst ethv ethl eDn etha
  field_simp
  ring

/-- At the steady coverages, the flux of leveller removal equals the total flux of both additives into vacancies. -/
theorem steady_coverages_satisfy_vacancy_balance (ra rl rr rd Dn thl thv : ℝ) (hra : 0 < ra) (hrl : 0 < rl) (hrr : 0 < rr) (hrd : 0 < rd)
    (eDn : Dn = rd * (ra + rr) + rr * (ra + rl)) (ethl : thl = rr * (ra + rl) / Dn)
    (ethv : thv = rr * rd / Dn) :
    rd * thl = (ra + rl) * thv := by
  subst ethv ethl eDn
  ring

/-- The steady fraction of sites that are vacant or held by leveller, divided by the vacant fraction, equals the amplification factor Gf. -/
theorem amplification_eq_accelerator_free_sites_per_vacancy (ra rl rr rd Gf Dn thl thv : ℝ) (hra : 0 < ra) (hrl : 0 < rl) (hrr : 0 < rr)
    (hrd : 0 < rd) (eGf : Gf = 1 + (ra + rl) / rd)
    (eDn : Dn = rd * (ra + rr) + rr * (ra + rl)) (ethl : thl = rr * (ra + rl) / Dn)
    (ethv : thv = rr * rd / Dn) :
    (thv + thl) / thv = Gf := by
  subst ethv ethl eDn eGf
  field_simp

/-- The steady accelerator coverage equals its fast-removal value ra/(ra + rr) divided by 1 + rr·(ra + rl)/((ra + rr)·rd). -/
theorem accelerator_coverage_in_terms_of_fast_removal_value (ra rl rr rd tha : ℝ) (hra : 0 < ra) (hrl : 0 < rl) (hrr : 0 < rr) (hrd : 0 < rd)
    (etha : tha = ra / (ra + rr + rr * (ra + rl) / rd)) :
    tha = ra / (ra + rr) / (1 + rr * (ra + rl) / ((ra + rr) * rd)) := by
  subst etha
  field_simp

/-- At the removal rate rr·(ra + rl)/(ra + rr), the steady accelerator coverage is half of its fast-removal value ra/(ra + rr). -/
theorem removal_rate_that_halves_accelerator_coverage (ra rl rr : ℝ) (hra : 0 < ra) (hrl : 0 < rl) (hrr : 0 < rr) :
    ra / (ra + rr + rr * (ra + rl) / (rr * (ra + rl) / (ra + rr))) = ra / (2 * (ra + rr)) := by
  field_simp
  ring

/-- The logarithmic derivative ∂ln(tha)/∂ln(rd) of the steady accelerator coverage with respect to the removal rate, at fixed ra, rl and rr, equals the leveller coverage. -/
theorem log_sensitivity_to_removal_rate_eq_leveller_coverage (ra rl rr rd tha Dn thl : ℝ) (hra : 0 < ra) (hrl : 0 < rl) (hrr : 0 < rr) (hrd : 0 < rd)
    (etha : tha = ra / (ra + rr + rr * (ra + rl) / rd))
    (eDn : Dn = rd * (ra + rr) + rr * (ra + rl)) (ethl : thl = rr * (ra + rl) / Dn) :
    rd * deriv (fun rd ↦ ra / (ra + rr + rr * (ra + rl) / rd)) rd / tha = thl := by
  subst ethl eDn etha
  have hder : HasDerivAt (fun rd ↦ ra / (ra + rr + rr * (ra + rl) / rd)) _ rd :=
    (hasDerivAt_const _ ra).fun_div (((hasDerivAt_const _ (rr * (ra + rl))).fun_div (hasDerivAt_id' _) (by positivity)).const_add (ra + rr)) (by positivity)
  rw [hder.deriv]
  field_simp
  ring

/-- The expression for a site's mean time without accelerator equals Gf/ra. It is the mean number of leveller stays, (ra + rl)/ra, times the sum of the mean leveller stay 1/rd and the mean vacant interval 1/(ra + rl). -/
theorem wait_for_accelerator_eq_amplification_over_filling_rate (ra rl rd Gf : ℝ) (hra : 0 < ra) (hrl : 0 < rl) (hrd : 0 < rd)
    (eGf : Gf = 1 + (ra + rl) / rd) :
    (ra + rl) / ra * (1 / rd + 1 / (ra + rl)) = Gf / ra := by
  subst eGf
  field_simp
  ring

/-- The reciprocal of the steady accelerator coverage is the sum of 1 + rr/rd, which does not contain ra, and rr·(rl + rd)/(ra·rd), which is inversely proportional to ra. -/
theorem reciprocal_accelerator_coverage (ra rl rr rd tha : ℝ) (hra : 0 < ra) (hrl : 0 < rl) (hrr : 0 < rr) (hrd : 0 < rd)
    (etha : tha = ra / (ra + rr + rr * (ra + rl) / rd)) :
    1 / tha = 1 + rr / rd + rr * (rl + rd) / (ra * rd) := by
  subst etha
  field_simp
  ring

/-- With rl = kl·x and rr = kr·x, the steady number of sites without accelerator per site with accelerator equals kr·x·(ra + rd + kl·x)/(ra·rd). -/
theorem antagonism_quadratic_in_leveller_concentration (ra rd x kl kr Om : ℝ) (hra : 0 < ra) (hrd : 0 < rd) (hx : 0 < x) (hkl : 0 < kl)
    (hkr : 0 < kr) (eOm : Om = kr * x * (ra + rd + kl * x) / (ra * rd)) :
    (1 - ra / (ra + kr * x + kr * x * (ra + kl * x) / rd)) / (ra / (ra + kr * x + kr * x * (ra + kl * x) / rd)) = Om := by
  subst eOm
  field_simp
  ring

/-- The logarithmic derivative ∂ln(Om)/∂ln(x) of the antagonism with respect to the leveller concentration, at fixed ra, rd, kl and kr, equals 1 + kl·x/(ra + kl·x + rd). -/
theorem local_exponent_of_antagonism_in_leveller_concentration (ra rd x kl kr Om : ℝ) (hra : 0 < ra) (hrd : 0 < rd) (hx : 0 < x) (hkl : 0 < kl)
    (hkr : 0 < kr) (eOm : Om = kr * x * (ra + rd + kl * x) / (ra * rd)) :
    x * deriv (fun x ↦ kr * x * (ra + rd + kl * x) / (ra * rd)) x / Om = 1 + kl * x / (ra + kl * x + rd) := by
  subst eOm
  have hder : HasDerivAt (fun x ↦ kr * x * (ra + rd + kl * x) / (ra * rd)) _ x :=
    (((hasDerivAt_id' _).const_mul kr).fun_mul (((hasDerivAt_id' _).const_mul kl).const_add (ra + rd))).div_const (ra * rd)
  rw [hder.deriv]
  field_simp
  ring

end SteadyAcceleratorCoverageOnAnElectrode
